import Mathlib

/-!
# Alloy scattering and the field term for electrons in a parabolic band

Electrons in a semiconductor alloy occupy an isotropic parabolic band of mass ms. Uncorrelated site disorder with contact potentials scatters them elastically and without changing their spin. Sd is the crystal volume times the configuration-averaged squared modulus of the scattering matrix element. En is the electron energy above the band edge, gs the density of states at En per volume, per energy and for one spin direction, and rate the golden-rule rate at which an electron leaves a state of energy En. hb is the reduced Planck constant ħ.

A uniform electric field Fz points along z, and an electron has the charge −ec. The wave vector has the component kz along the field and kx perpendicular to it; its y component is zero. th is the thermal energy k_BT. f0k is the Boltzmann factor exp(−E/k_BT) of the band energy E at this wave vector, that is, the nondegenerate equilibrium occupation without its constant chemical-potential factor.
-/

open Real

namespace AlloyScatteringAndTheFieldTerm

/-- With the density of states of a parabolic band, the golden-rule rate of alloy scattering is √2 m^(3/2) S/(πħ⁴) times the square root of the electron energy, where S is Sd. -/
theorem alloy_scattering_rate_eq_const_mul_sqrt_energy (ms En hb Sd gs rate : ℝ) (hms : 0 < ms) (hEn : 0 < En) (hhb : 0 < hb) (hSd : 0 < Sd)
    (egs : gs = (√ms) ^ 3 * √En / (√2 * π ^ 2 * hb ^ 3))
    (erate : rate = 2 * π / hb * Sd * gs) :
    rate = √2 * (√ms) ^ 3 * Sd / (π * hb ^ 4) * √En := by
  subst erate egs
  grind

/-- For the Boltzmann factor f₀ of a parabolic band, the field term (eF/ħ) ∂f₀/∂k_z equals −eF v_z f₀/(k_BT), where v_z = ħk_z/m is the electron velocity along the field. -/
theorem field_term_of_boltzmann_factor (ms hb th ec Fz kx kz f0k : ℝ) (hms : 0 < ms) (hhb : 0 < hb) (hth : 0 < th)
    (hec : 0 < ec) (hFz : 0 < Fz) (hkx : 0 < kx) (hkz : 0 < kz)
    (ef0k : f0k = exp ((-hb ^ 2) * (kx ^ 2 + kz ^ 2) / (2 * ms * th))) :
    ec * Fz / hb * deriv (fun kz ↦ exp ((-hb ^ 2) * (kx ^ 2 + kz ^ 2) / (2 * ms * th))) kz = (-ec) * Fz * (hb * kz / ms) * f0k / th := by
  subst ef0k
  have hder : HasDerivAt (fun kz ↦ exp ((-hb ^ 2) * (kx ^ 2 + kz ^ 2) / (2 * ms * th))) _ kz :=
    (((((hasDerivAt_id' _).fun_pow 2).const_add (kx ^ 2)).const_mul (-hb ^ 2)).div_const (2 * ms * th)).exp
  rw [hder.deriv]
  field_simp
  ring

end AlloyScatteringAndTheFieldTerm
